import Mathlib

/-!
# Fourfold anisotropy of the nonlocal London correction in a cubic superconductor

Consider a clean cubic BCS superconductor with an isotropic gap and straight vortices along [001]. The wave vector K has components kx, ky along [100], [010], and K² = kx² + ky². The nonlocal correction to the London kernel is N_ij = n_ijlm K_l K_m, with n_ijlm proportional to the Fermi-velocity average ⟨v_i v_j v_l v_m⟩. Here na = n_xxxx, nb = n_xxyy, and Nxx, Nyy are diagonal components of N. The vortex field's denominator gains λ²(kx²Nyy + ky²Nxx − 2 kx ky Nxy), λ being the penetration depth. The bracket is proportional to ⟨(ky vx − kx vy)²(kx vx + ky vy)²⟩. The symbols va, vb, vc, vd are the values of this averaged product at four in-plane velocities related by cubic symmetry: (vx, vy) = (u, v), (u, −v), (v, u), (v, −u), respectively. The theorems take kx, ky, na, nb, u, v positive.
-/

open Real

namespace FourfoldAnisotropyOfTheNonlocalLondon

/-- With Nxx = na kx² + nb ky² and Nyy = nb kx² + na ky², the diagonal part kx²Nyy + ky²Nxx of the correction, which leaves out the Nxy term, equals nb K⁴ + 2(na − nb)kx²ky². -/
theorem diagonal_part_of_nonlocal_correction (kx ky na nb Nxx Nyy : ℝ) (hkx : 0 < kx) (hky : 0 < ky) (hna : 0 < na) (hnb : 0 < nb)
    (eNxx : Nxx = na * kx ^ 2 + nb * ky ^ 2) (eNyy : Nyy = nb * kx ^ 2 + na * ky ^ 2) :
    kx ^ 2 * Nyy + ky ^ 2 * Nxx = nb * (kx ^ 2 + ky ^ 2) ^ 2 + 2 * (na - nb) * kx ^ 2 * ky ^ 2 := by
  subst eNyy eNxx
  ring

/-- The mean of (ky vx − kx vy)²(kx vx + ky vy)² over the four velocities (u, ±v) and (v, ±u) equals the isotropic term u²v²K⁴ plus the fourfold term (u⁴ + v⁴ − 6u²v²)kx²ky². -/
theorem four_velocity_average_splits_into_isotropic_and_fourfold_terms (kx ky u v va vb vc vd : ℝ) (hkx : 0 < kx) (hky : 0 < ky) (hu : 0 < u) (hv : 0 < v)
    (eva : va = (ky * u - kx * v) ^ 2 * (kx * u + ky * v) ^ 2)
    (evb : vb = (ky * u + kx * v) ^ 2 * (kx * u - ky * v) ^ 2)
    (evc : vc = (ky * v - kx * u) ^ 2 * (kx * v + ky * u) ^ 2)
    (evd : vd = (ky * v + kx * u) ^ 2 * (kx * v - ky * u) ^ 2) :
    (va + vb + vc + vd) / 4 = u ^ 2 * v ^ 2 * (kx ^ 2 + ky ^ 2) ^ 2 + (u ^ 4 + v ^ 4 - 6 * u ^ 2 * v ^ 2) * kx ^ 2 * ky ^ 2 := by
  subst evd evc evb eva
  ring

end FourfoldAnisotropyOfTheNonlocalLondon
